import Mathlib

/-!
# Least-squares closure of the Al–AlCl₃–Al₂O₃ enthalpy cycle

Three reactions form a closed cycle: 2 Al + 3 Cl₂ → 2 AlCl₃ (leg 1), 2 AlCl₃ + 3/2 O₂ → Al₂O₃ + 3 Cl₂ (leg 2) and Al₂O₃ → 2 Al + 3/2 O₂ (leg 3). Their true enthalpies add to zero. The measured ones, with independent errors of variances p1, p2, p3 > 0, add to the misclosure. P is the sum of the variances.

In the first theorem, y1 is the misclosure. The corrections added to the legs sum to −y1; g1 and g2 are the departures of the first two from −y1·p1/P and −y1·p2/P, and the third departs from −y1·p3/P by −g1 − g2.

In the second theorem, y1, y2, y3 are the measured enthalpies of the legs, and Y is their sum, the misclosure.
-/

open Real

namespace LeastSquaresClosureOfTheAl

/-- The sum of the squared corrections, each divided by the variance of its leg, equals the squared misclosure divided by the total variance, plus the squared departures from the variance-proportional corrections, each divided by the variance of its leg. -/
theorem weighted_square_sum_of_closing_corrections (y1 g1 g2 p1 p2 p3 P : ℝ) (hp1 : 0 < p1) (hp2 : 0 < p2) (hp3 : 0 < p3)
    (eP : P = p1 + p2 + p3) :
    ((-y1) * p1 / P + g1) ^ 2 / p1 + ((-y1) * p2 / P + g2) ^ 2 / p2 + ((-y1) * p3 / P - g1 - g2) ^ 2 / p3 = y1 ^ 2 / P + g1 ^ 2 / p1 + g2 ^ 2 / p2 + (g1 + g2) ^ 2 / p3 := by
  subst eP
  field_simp
  ring

/-- The inverse-variance weighted mean of the measured enthalpy of leg 1 and its indirect value −(y2 + y3) from the other two legs equals the measured enthalpy minus the fraction p1/P of the misclosure. -/
theorem inverse_variance_mean_of_two_routes_eq_adjusted_leg (y1 y2 y3 p1 p2 p3 P Y : ℝ) (hp1 : 0 < p1) (hp2 : 0 < p2) (hp3 : 0 < p3)
    (eP : P = p1 + p2 + p3) (eY : Y = y1 + y2 + y3) :
    (y1 / p1 - (y2 + y3) / (p2 + p3)) / (1 / p1 + 1 / (p2 + p3)) = y1 - p1 * Y / P := by
  subst eY eP
  field_simp
  ring

end LeastSquaresClosureOfTheAl
